import Mathlib

/-!
# Autocatalytic growth law of the first oxide layer on silicon

A silicon surface is exposed to O₂ at constant pressure and temperatures. It is divided into equal cells, each bare or oxidized. A molecule striking a bare cell oxidizes it with a probability proportional to the number of its oxidized neighbours; oxidized cells do not react. Cells are taken as statistically independent, and no oxygen leaves the layer. Under these premises the coverage θ, the oxidized fraction of the surface, obeys dθ/dt = kθ(1 − θ), starting from a value between 0 and 1. The theorems are algebra and calculus steps in solving and analysing this rate equation.

Here x is the coverage θ as a variable, kk is the rate constant k > 0, t is the time since the gas was admitted, x0 is the initial coverage, and th is the growth law's coverage at time t. The function log is the natural logarithm.
-/

open Real

namespace AutocatalyticGrowthLawOfTheFirst

/-- For a coverage x between 0 and 1, the reciprocals of the covered fraction x and the bare fraction 1 − x add up to 1/[x(1 − x)]. -/
theorem coverage_partial_fractions (x : ℝ) (hx : 0 < x) (hne : 1 - x ≠ 0) (hne1 : x * (1 - x) ≠ 0) :
    1 / x + 1 / (1 - x) = 1 / (x * (1 - x)) := by
  field_simp
  ring

/-- For a coverage x between 0 and 1, the derivative with respect to x of ln[x/(1 − x)], the logarithm of the ratio of covered to bare area, is 1/[x(1 − x)]. -/
theorem deriv_log_covered_to_bare_ratio (x : ℝ) (hx : 0 < x) (hne : 1 - x ≠ 0) (hne1 : x * (1 - x) ≠ 0) :
    deriv (fun x ↦ log (x / (1 - x))) x = 1 / (x * (1 - x)) := by
  have hder : HasDerivAt (fun x ↦ log (x / (1 - x))) _ x :=
    ((hasDerivAt_id' _).fun_div ((hasDerivAt_id' _).const_sub 1) hne).log (by positivity)
  rw [hder.deriv]
  field_simp
  ring

/-- For positive kk and x0, the growth law th = 1/(1 + ((1 − x0)/x0)·exp(−kk·t)) has the time derivative kk·th·(1 − th) at any time t > 0 at which its denominator is nonzero. -/
theorem growth_law_satisfies_rate_equation (kk t x0 th : ℝ) (hkk : 0 < kk) (ht : 0 < t) (hx0 : 0 < x0)
    (hne : 1 + (1 - x0) / x0 * exp ((-kk) * t) ≠ 0)
    (eth : th = 1 / (1 + (1 - x0) / x0 * exp ((-kk) * t))) :
    deriv (fun t ↦ 1 / (1 + (1 - x0) / x0 * exp ((-kk) * t))) t = kk * th * (1 - th) := by
  subst eth
  have hder : HasDerivAt (fun t ↦ 1 / (1 + (1 - x0) / x0 * exp ((-kk) * t))) _ t :=
    (hasDerivAt_const _ 1).fun_div ((((hasDerivAt_id' _).const_mul (-kk)).exp.const_mul ((1 - x0) / x0)).const_add 1) hne
  rw [hder.deriv]
  grind

/-- The growth rate kk·x·(1 − x) at coverage x equals kk/4 minus kk·(x − 1/2)². -/
theorem growth_rate_completed_square (kk x : ℝ) (hkk : 0 < kk) (hx : 0 < x) :
    kk * x * (1 - x) = kk / 4 - kk * (x - 1 / 2) ^ 2 := by
  ring

end AutocatalyticGrowthLawOfTheFirst
